import Mathlib

/-!
# Diamond growth from methyl radicals: incorporation rate and methyl dependence

A diamond film grows from a gas with atomic hydrogen at concentration X and methyl radicals at concentration Y, both taken at the surface. Surface sites are hydrogen-terminated, open or covered by an adsorbed methyl group, and their fractions are in a steady state. The rate constants are a1 for hydrogen opening a terminated site, a2 for hydrogen closing an open site, a3 for methyl adsorbing on an open site, a4 for methyl desorption and a5 for incorporation of adsorbed methyl by hydrogen. Desorption and incorporation each leave an open site.

The open fraction is thS, and the methyl-covered fraction is a3·Y·thS/(a4 + a5·X). The growth rate is expressed by gS, the number of carbon atoms incorporated per surface site and unit time. Ds abbreviates (1 + a2/a1)·(a4 + a5·X) + a3·Y.
-/

open Real

namespace DiamondGrowthFromMethylRadicalsIncorporation

/-- With the steady-state open fraction inserted, the carbon incorporation rate per surface site is a3·a5·Y·X/Ds, an expression in the rate constants and the two gas concentrations alone. -/
theorem incorporation_rate_in_terms_of_gas_concentrations (a1 a2 a3 a4 a5 X Y Ds thS gS : ℝ) (ha1 : 0 < a1) (ha2 : 0 < a2) (ha3 : 0 < a3)
    (ha4 : 0 < a4) (ha5 : 0 < a5) (hX : 0 < X) (hY : 0 < Y)
    (eDs : Ds = (1 + a2 / a1) * (a4 + a5 * X) + a3 * Y)
    (ethS : thS = 1 / (1 + a2 / a1 + a3 * Y / (a4 + a5 * X)))
    (egS : gS = a3 * thS * Y * X / (X + a4 / a5)) :
    gS = a3 * a5 * Y * X / Ds := by
  subst egS ethS eDs
  field_simp
  ring

/-- At fixed atomic hydrogen concentration, the derivative of the logarithm of the incorporation rate with respect to Y, multiplied by Y, equals one minus the fraction of sites covered by methyl. This is the local reaction order of growth in methyl. -/
theorem methyl_order_of_growth_eq_one_sub_methyl_coverage (a1 a2 a3 a4 a5 X Y thS : ℝ) (ha1 : 0 < a1) (ha2 : 0 < a2) (ha3 : 0 < a3) (ha4 : 0 < a4)
    (ha5 : 0 < a5) (hX : 0 < X) (hY : 0 < Y)
    (ethS : thS = 1 / (1 + a2 / a1 + a3 * Y / (a4 + a5 * X))) :
    Y * deriv (fun Y ↦ log (a3 * (1 / (1 + a2 / a1 + a3 * Y / (a4 + a5 * X))) * Y * X / (X + a4 / a5))) Y = 1 - a3 * Y * thS / (a4 + a5 * X) := by
  subst ethS
  have hder : HasDerivAt (fun Y ↦ log (a3 * (1 / (1 + a2 / a1 + a3 * Y / (a4 + a5 * X))) * Y * X / (X + a4 / a5))) _ Y :=
    ((((((hasDerivAt_const _ 1).fun_div ((((hasDerivAt_id' _).const_mul a3).div_const (a4 + a5 * X)).const_add (1 + a2 / a1)) (by positivity)).const_mul a3).fun_mul (hasDerivAt_id' _)).mul_const X).div_const (X + a4 / a5)).log (by positivity)
  rw [hder.deriv]
  field_simp
  ring

end DiamondGrowthFromMethylRadicalsIncorporation
